import Mathlib

/-!
# Difference step and forcing term in Jacobian-free Newton–Krylov mixing

Newton–Krylov mixing solves F(x) = 0, with F the output minus input potential. Premises: the Jacobian J has Lipschitz constant Ms (M), ‖J⁻¹‖ is at most bs (β), and the computed F errs by at most dl (δ). Further, rs is the residual r = ‖F‖, hh the difference step h, and et the forcing term η (relative tolerance of the linear solve). Difference quotients err by at most e = Mh/2+2δ/h. With at most m Krylov vectors, mm is μ = √m·βe, assumed below 1. Both ks and ka denote κ = (1+η)/(1−μ), and ss is the bound s = βκ(r+δ) on the Newton step's length. With reduced residual u = β²Mr, named t, and reduced noise ε = β²Mδ, the next reduced residual is at most g(u) = (κ−1)u+κε+κ²(u+ε)²/2. In the last theorem, dl means ε and aa is a = 2/κ−1.
-/

open Real

namespace DifferenceStepAndForcingTermIn

/-- For a scalar residual with value r, slope 1/β and curvature M, evaluated with error −δ at the start and +δ a step h away, the difference quotient exceeds the slope by exactly Mh/2 + 2δ/h. -/
theorem scalar_difference_quotient_attains_error_bound (hh dl Ms bs rs : ℝ) (hhh : 0 < hh) (hdl : 0 < dl) (hMs : 0 < Ms) (hbs : 0 < bs)
    (hrs : 0 < rs) :
    (rs + hh / bs + Ms * hh ^ 2 / 2 + dl - (rs - dl)) / hh - 1 / bs = Ms * hh / 2 + 2 * dl / hh := by
  field_simp
  ring

/-- The error bound e equals the noise term 2δ/h times 1 + h²/h∗², where h∗² = 4δ/M. -/
theorem difference_error_with_noise_term_factored_out (hh dl Ms : ℝ) (hhh : 0 < hh) (hdl : 0 < dl) (hMs : 0 < Ms) :
    Ms * hh / 2 + 2 * dl / hh = 2 * dl / hh * (1 + hh ^ 2 / (4 * dl / Ms)) := by
  field_simp
  ring

/-- The error bound e equals the curvature term Mh/2 times 1 + h∗²/h², where h∗² = 4δ/M. -/
theorem difference_error_with_curvature_term_factored_out (hh dl Ms : ℝ) (hhh : 0 < hh) (hdl : 0 < dl) (hMs : 0 < Ms) :
    Ms * hh / 2 + 2 * dl / hh = Ms * hh / 2 * (1 + 4 * dl / Ms / hh ^ 2) := by
  field_simp
  ring

/-- The step length s = βκ(r+δ) satisfies s = β(r + L), where L = ηr + (1+η)δ + μs/β is the bound on the linearized residual. -/
theorem step_length_bound_solves_implicit_equation (dl bs rs et mm ks ss : ℝ) (hdl : 0 < dl) (hbs : 0 < bs) (hrs : 0 < rs) (het : 0 < et)
    (hmm : 0 < mm) (hne : 1 - mm ≠ 0) (eks : ks = (1 + et) / (1 - mm))
    (ess : ss = bs * ks * (rs + dl)) :
    ss = bs * (rs + et * rs + (1 + et) * dl + mm * ss / bs) := by
  subst ess eks
  field_simp
  ring

/-- At s = βκ(r+δ), the bound ηr + (1+η)δ + μs/β on the linearized residual equals (κ−1)r + κδ. -/
theorem linearized_residual_bound_at_step_length_bound (dl bs rs et mm ks ss : ℝ) (hdl : 0 < dl) (hbs : 0 < bs) (hrs : 0 < rs) (het : 0 < et)
    (hmm : 0 < mm) (hne : 1 - mm ≠ 0) (eks : ks = (1 + et) / (1 - mm))
    (ess : ss = bs * ks * (rs + dl)) :
    et * rs + (1 + et) * dl + mm * ss / bs = (ks - 1) * rs + ks * dl := by
  subst ess eks
  field_simp
  ring

/-- In a scalar linear model with computed residual r + δ and computed slope (1−μ)/β, the step −s leaves the residual −η(r+δ). -/
theorem scalar_step_meets_forcing_condition_with_equality (dl bs rs et mm ks ss : ℝ) (hdl : 0 < dl) (hbs : 0 < bs) (hrs : 0 < rs) (het : 0 < et)
    (hmm : 0 < mm) (hne : 1 - mm ≠ 0) (eks : ks = (1 + et) / (1 - mm))
    (ess : ss = bs * ks * (rs + dl)) :
    rs + dl - (1 - mm) * ss / bs = (-et) * (rs + dl) := by
  subst ess eks
  field_simp
  ring

/-- For a scalar residual with value r, slope 1/β and curvature −M, the step −s gives the new residual r − s/β − Ms²/2. Multiplied by −β²M, this equals g(u) with u = β²Mr and ε = β²Mδ. -/
theorem scalar_step_attains_new_residual_bound (dl Ms bs rs et mm ks ss : ℝ) (hdl : 0 < dl) (hMs : 0 < Ms) (hbs : 0 < bs) (hrs : 0 < rs)
    (het : 0 < et) (hmm : 0 < mm) (hne : 1 - mm ≠ 0) (eks : ks = (1 + et) / (1 - mm))
    (ess : ss = bs * ks * (rs + dl)) :
    (-bs ^ 2) * Ms * (rs - ss / bs - Ms * ss ^ 2 / 2) = (ks - 1) * bs ^ 2 * Ms * rs + ks * bs ^ 2 * Ms * dl + ks ^ 2 * (bs ^ 2 * Ms * rs + bs ^ 2 * Ms * dl) ^ 2 / 2 := by
  subst ess eks
  field_simp
  ring

/-- The linear term ηu and the quadratic term (1+η)²u²/2 of the noise-free bound are equal at u = 2η/(1+η)². -/
theorem noiseless_linear_and_quadratic_terms_equal_at_crossover (et : ℝ) (het : 0 < et) :
    et * (2 * et / (1 + et) ^ 2) - (1 + et) ^ 2 * (2 * et / (1 + et) ^ 2) ^ 2 / 2 = 0 := by
  field_simp
  ring

/-- With the forcing term η = u/2, the noise-free bound ηu + (1+η)²u²/2 equals u² + u³/2 + u⁴/8. -/
theorem noiseless_bound_with_forcing_term_half_reduced_residual (t : ℝ) (ht : 0 < t) :
    t / 2 * t + (1 + t / 2) ^ 2 * t ^ 2 / 2 = t ^ 2 + t ^ 3 / 2 + t ^ 4 / 8 := by
  ring

/-- The linear coefficient κ − 1 of the residual bound equals (η+μ)/(1−μ). -/
theorem linear_coefficient_in_terms_of_forcing_term (et mm ks : ℝ) (het : 0 < et) (hmm : 0 < mm) (hne : 1 - mm ≠ 0)
    (eks : ks = (1 + et) / (1 - mm)) :
    ks - 1 = (et + mm) / (1 - mm) := by
  subst eks
  field_simp
  ring

/-- The linear coefficient κ − 1 at η = μ is twice its value at η = 0. -/
theorem linear_coefficient_at_crossover_is_twice_that_at_zero_forcing (mm : ℝ) (hmm : 0 < mm) (hne : 1 - mm ≠ 0) :
    (1 + mm) / (1 - mm) - 1 = 2 * ((1 + 0) / (1 - mm) - 1) := by
  field_simp
  ring

/-- With κ = 2/(1+a) and z = κ(u+ε), the difference g(u) − u equals z²/2 − az + 2ε. Here dl stands for the reduced noise ε. -/
theorem bound_minus_residual_as_quadratic (dl t aa ka : ℝ) (hdl : 0 < dl) (ht : 0 < t) (haa : 0 < aa) (eka : ka = 2 / (1 + aa)) :
    (ka - 1) * t + ka * dl + ka ^ 2 * (t + dl) ^ 2 / 2 - t = (ka * (t + dl)) ^ 2 / 2 - aa * ka * (t + dl) + 2 * dl := by
  subst eka
  field_simp
  ring

end DifferenceStepAndForcingTermIn
